import Mathlib

/-!
# Predissociation width at a crossing of two potential curves

A diatomic molecule has a bound and an open diabatic potential curve that cross once, below the level's energy. A constant matrix element Vs couples them. The premises are WKB waves, stationary phase and lowest order in the coupling.

Here hb is ħ, om is the well's classical angular frequency (level spacing hb·om), vs is the speed at the crossing, and dd is the absolute difference of the slopes there. The phase y is |φ₁ − φ₂| − π/4, where φᵢ is the WKB phase on curve i from its inner turning point to the crossing. All six are taken positive.

Taken as given are the squared overlap of energy-normalised waves, O² = 2cos²y/(π·hb·vs·dd), the golden-rule width Γ = 2π·Vs²·hb·om·O², and the transition probability for one passage of the crossing, P = 2π·Vs²/(hb·vs·dd). The theorems prove the algebra that combines these expressions.
-/

open Real

namespace PredissociationWidthAtACrossingOf

/-- With the stationary-phase overlap inserted, the golden-rule expression for the width simplifies to Γ = 4·Vs²·om·cos²y/(vs·dd). -/
theorem golden_rule_width_with_stationary_phase_overlap (y dd hb om vs Vs : ℝ) (hy : 0 < y) (hdd : 0 < dd) (hhb : 0 < hb) (hom : 0 < om)
    (hvs : 0 < vs) (hVs : 0 < Vs) :
    2 * π * Vs ^ 2 * hb * om * 2 * (cos y) ^ 2 / (π * hb * vs * dd) = 4 * Vs ^ 2 * om * (cos y) ^ 2 / (vs * dd) := by
  field_simp
  ring

/-- The width Γ = 4·Vs²·om·cos²y/(vs·dd) divided by the level spacing hb·om equals (2/π)·P·cos²y, where P = 2π·Vs²/(hb·vs·dd) is the transition probability for one passage. -/
theorem width_over_level_spacing_from_passage_probability (y dd hb om vs Vs : ℝ) (hy : 0 < y) (hdd : 0 < dd) (hhb : 0 < hb) (hom : 0 < om)
    (hvs : 0 < vs) (hVs : 0 < Vs) :
    4 * Vs ^ 2 * om * (cos y) ^ 2 / (vs * dd) / (hb * om) = 2 / π * (2 * π * Vs ^ 2 / (hb * vs * dd)) * (cos y) ^ 2 := by
  field_simp
  ring

end PredissociationWidthAtACrossingOf
